import Mathlib

/-!
# Two-body dipole moment and the pair-creation threshold

In the first theorem, two particles have masses m1, m2 and charges c1, c2, all taken positive. With centre of mass R and separation r = r₁ − r₂, their positions are r₁ = R + m2·r/(m1 + m2) and r₂ = R − m1·r/(m1 + m2). Their electric dipole moment, which governs dipole bremsstrahlung, is c1·r₁ + c2·r₂.

In the second theorem, m1 is the electron mass and m2 is the mass of a target at rest, both positive. A photon of energy ħω strikes the target and creates an electron–positron pair, the target keeping its rest mass. With c the speed of light, conservation of energy and momentum gives the threshold condition m2²c⁴ + 2ħω·m2·c² = (m2 + 2·m1)²c⁴. The theorems prove one algebraic step in each situation.
-/

open Real

namespace TwoBodyDipoleMomentAndThe

/-- For positive masses and charges, the coefficient of the separation r in the dipole moment equals the reduced mass m1·m2/(m1 + m2) times the difference of the charge-to-mass ratios, c1/m1 − c2/m2. -/
theorem dipole_coefficient_eq_reduced_mass_mul_charge_to_mass_difference (m1 m2 c1 c2 : ℝ) (hm1 : 0 < m1) (hm2 : 0 < m2) (hc1 : 0 < c1) (hc2 : 0 < c2) :
    c1 * m2 / (m1 + m2) - c2 * m1 / (m1 + m2) = m1 * m2 / (m1 + m2) * (c1 / m1 - c2 / m2) := by
  field_simp

/-- The expression ((m2 + 2·m1)² − m2²)/(2·m2) for the threshold photon energy divided by c², on a target of mass m2 at rest, equals 2·m1·(1 + m1/m2). -/
theorem pair_threshold_expression_on_target_at_rest_simplifies (m1 m2 : ℝ) (hm1 : 0 < m1) (hm2 : 0 < m2) :
    ((m2 + 2 * m1) ^ 2 - m2 ^ 2) / (2 * m2) = 2 * m1 * (1 + m1 / m2) := by
  field_simp
  ring

end TwoBodyDipoleMomentAndThe
